import Mathlib

/-!
# Phonons in a metal: electron transfer between two Fermi sheets and the density of states of a hole sheet

A phonon of amplitude u shifts the band energies on two Fermi-surface sheets by d1·u and d2·u. The sheets have constant densities of states n1 and n2 (per cell, both spins). Moving x electrons per cell from sheet 2 to sheet 1 costs x²/(2·n1) for filling and x²/(2·n2) for emptying, and the coupling to the phonon adds x·(d1 − d2)·u. xmin is the transfer in the adiabatic phonon, whose value is taken as a hypothesis.

In a model of MgB₂, holes occupy circular sheets with parabolic bands and no dispersion along c. En is the hole energy, ms the hole mass, Ac the in-plane cell area and hb the reduced Planck constant ħ. A circle of radius k, with k² = 2·ms·En/hb², holds 2·Ac·π·k²/(2π)² states per cell, both spins included. All variables except xmin are assumed positive.
-/

open Real

namespace PhononsInAMetalElectronTransfer

/-- For the transfer xmin = −(d1 − d2)·u·n1·n2/(n1 + n2), the filling, emptying and coupling energies add up to −(u²/2)·[n1·d1² + n2·d2² − (n1·d1 + n2·d2)²/(n1 + n2)]. -/
theorem energy_change_of_transfer_between_two_sheets (u n1 n2 d1 d2 xmin : ℝ) (hu : 0 < u) (hn1 : 0 < n1) (hn2 : 0 < n2) (hd1 : 0 < d1)
    (hd2 : 0 < d2) (exmin : xmin = (-(d1 - d2)) * u * n1 * n2 / (n1 + n2)) :
    xmin ^ 2 / (2 * n1) + xmin ^ 2 / (2 * n2) + xmin * (d1 - d2) * u = (-u ^ 2) / 2 * (n1 * d1 ^ 2 + n2 * d2 ^ 2 - (n1 * d1 + n2 * d2) ^ 2 / (n1 + n2)) := by
  subst exmin
  field_simp
  ring

/-- The density of states of a circular hole sheet, the derivative of its number of states per cell (both spins) with respect to the hole energy En, equals ms·Ac/(π·hb²). -/
theorem density_of_states_of_circular_hole_sheet (En Ac ms hb : ℝ) (hEn : 0 < En) (hAc : 0 < Ac) (hms : 0 < ms) (hhb : 0 < hb) :
    deriv (fun En ↦ 2 * Ac * π * (2 * ms * En / hb ^ 2) / (2 * π) ^ 2) En = ms * Ac / (π * hb ^ 2) := by
  have hder : HasDerivAt (fun En ↦ 2 * Ac * π * (2 * ms * En / hb ^ 2) / (2 * π) ^ 2) _ En :=
    ((((hasDerivAt_id' _).const_mul (2 * ms)).div_const (hb ^ 2)).const_mul (2 * Ac * π)).div_const ((2 * π) ^ 2)
  rw [hder.deriv]
  field_simp

end PhononsInAMetalElectronTransfer
